# Alternating signs in the first-order charge response of gapped bipartite Hückel models

A simple model of a heteroatom in a Hückel calculation shifts one diagonal element of the Hamiltonian and leaves the couplings and the number of electrons unchanged; fuller parametrisations also change the couplings. Take non-interacting electrons on two sublattices, with equal unperturbed site energies, real couplings only between the sublattices, and no zero levels when energies are measured from the common site energy. If the negative levels are doubly filled and the positive ones empty, the sublattices determine the signs of the first-order population changes; zero changes remain possible.

```lean
import Mathlib

open Matrix Filter Topology

noncomputable section

namespace AlternantChargeResponse

variable {σ m n : Type*} [Fintype σ] [DecidableEq σ] [Fintype m] [DecidableEq m]
  [Fintype n] [DecidableEq n]
```

Finite types `m` and `n` label the sublattices; `σ` labels general sites.

```lean
/-- The Hamiltonian with couplings `B` between two sublattices and none within them. -/
def hueckel (B : Matrix m n ℝ) : Matrix (m ⊕ n) (m ⊕ n) ℝ := fromBlocks 0 B Bᵀ 0
```

`m ⊕ n` joins the sublattices. The real matrix `B` couples them; all unperturbed site energies are zero.

```lean
/-- The sublattice sign: `+1` on the first sublattice, `-1` on the second. -/
def parity : m ⊕ n → ℝ := Sum.elim (fun _ => 1) (fun _ => -1)
```

Write \(p_r=\pm1\) for `parity r`.

```lean
/-- The columns of `C` are orthonormal eigenvectors of `H` with levels `e`. -/
structure IsEigenbasis (H C : Matrix σ σ ℝ) (e : σ → ℝ) : Prop where
  orth : Cᵀ * C = 1
  eigen : H * C = C * diagonal e
```

Column \(k\) of \(C\) is an orthonormal orbital with level \(e_k\); degeneracies are allowed.

```lean
/-- The sum over negative levels `i` and positive levels `a` of
`C_ri C_si C_ra C_sa / (e_i - e_a)`. -/
def responseSum (C : Matrix σ σ ℝ) (e : σ → ℝ) (r s : σ) : ℝ :=
  ∑ i with e i < 0, ∑ a with 0 < e a, C r i * C s i * C r a * C s a / (e i - e a)
```

Call this sum \(R_{rs}\). Zero levels don't enter.

```lean
/-- A path of idempotent matrices, with entries differentiable at `t = 0`, that commute with `H`
after the energy of site `s` is shifted by `t`. If `C`, `e` is an eigenbasis of `H`, the matrix at
`t = 0` is the projector on the negative levels. -/
structure IsDensityPath (H C : Matrix σ σ ℝ) (e : σ → ℝ) (s : σ)
    (P : ℝ → Matrix σ σ ℝ) : Prop where
  idem : ∀ t, P t * P t = P t
  comm : ∀ t, P t * (H + t • diagonal (Pi.single s 1)) =
    (H + t • diagonal (Pi.single s 1)) * P t
  occ : P 0 = C * diagonal (fun k => if e k < 0 then 1 else 0) * Cᵀ
  diff : ∀ i j, DifferentiableAt ℝ (fun t => P t i j) 0
```

\(P(t)\) is a projector commuting with \(H+tV\), where \(V\) is 1 at diagonal site \(s\) and 0 elsewhere. Negative levels are filled at \(t=0\). Differentiability at \(t=0\) is assumed. A physical density matrix is also symmetric, but the proof doesn't need this for \(t\ne0\).

```lean
/-- The transposed vectors of an orthonormal eigenbasis of `H` are left eigenvectors of `H`. -/
theorem IsEigenbasis.left {H C : Matrix σ σ ℝ} {e : σ → ℝ} (hC : IsEigenbasis H C e) :
    Cᵀ * H = diagonal e * Cᵀ := by
  have h : C * Cᵀ = 1 := mul_eq_one_comm.mp hC.orth
  calc Cᵀ * H = Cᵀ * H * (C * Cᵀ) := by rw [h, mul_one]
    _ = Cᵀ * (H * C) * Cᵀ := by noncomm_ring
    _ = (Cᵀ * C) * diagonal e * Cᵀ := by rw [hC.eigen]; noncomm_ring
    _ = diagonal e * Cᵀ := by rw [hC.orth, one_mul]
```

In matrix products, \(e\) and functions of it denote diagonal matrices. Since \(C^TC=CC^T=1\), \(HC=Ce\) gives \(C^TH=eC^T\).

```lean
/-- Pairing: reversing the sign of all levels in a function of the Hamiltonian multiplies its
`r,s` entry by the product of the sublattice signs. -/
theorem pairing {B : Matrix m n ℝ} {C : Matrix (m ⊕ n) (m ⊕ n) ℝ} {e : m ⊕ n → ℝ}
    (hC : IsEigenbasis (hueckel B) C e) (f : ℝ → ℝ) (r s : m ⊕ n) :
    ∑ k, C r k * C s k * f (-e k) = parity r * parity s * ∑ k, C r k * C s k * f (e k) := by
  have hc : C * Cᵀ = 1 := mul_eq_one_comm.mp hC.orth
  have ent : ∀ g : m ⊕ n → ℝ, (C * diagonal g * Cᵀ) r s = ∑ k, C r k * C s k * g k := by
    intro g
    rw [Matrix.mul_apply]
    refine Finset.sum_congr rfl fun k _ => ?_
    rw [Matrix.mul_diagonal, Matrix.transpose_apply]
    ring
  have hS : diagonal parity * hueckel B = -(hueckel B * diagonal parity) := by
    ext (i | i) (j | j) <;> simp [hueckel, parity, Matrix.diagonal_mul, Matrix.mul_diagonal]
  -- in the eigenbasis the sublattice sign only connects opposite levels
  have hU : diagonal e * (Cᵀ * diagonal parity * C) =
      -(Cᵀ * diagonal parity * C * diagonal e) := by
    calc _ = (diagonal e * Cᵀ) * diagonal parity * C := by noncomm_ring
      _ = -(Cᵀ * (diagonal parity * hueckel B) * C) := by
        rw [← hC.left, hS]; noncomm_ring
      _ = -(Cᵀ * diagonal parity * (hueckel B * C)) := by noncomm_ring
      _ = _ := by rw [hC.eigen]; noncomm_ring
  have hF : Cᵀ * diagonal parity * C * diagonal (fun k => f (e k)) =
      diagonal (fun k => f (-e k)) * (Cᵀ * diagonal parity * C) := by
    ext i j
    have h := congrFun (congrFun hU i) j
    rw [Matrix.neg_apply, Matrix.diagonal_mul, Matrix.mul_diagonal] at h
    rw [Matrix.diagonal_mul, Matrix.mul_diagonal]
    have h0 := add_eq_zero_iff_eq_neg.mpr h
    rw [mul_comm (e i), ← mul_add] at h0
    rcases mul_eq_zero.mp h0 with h1 | h1
    · rw [h1, zero_mul, mul_zero]
    · rw [show e j = -e i by linarith, mul_comm]
  have h : diagonal parity * (C * diagonal (fun k => f (e k)) * Cᵀ) =
      C * diagonal (fun k => f (-e k)) * Cᵀ * diagonal parity := by
    calc _ = (C * Cᵀ) * diagonal parity * (C * diagonal (fun k => f (e k)) * Cᵀ) := by
          rw [hc, one_mul]
      _ = C * (Cᵀ * diagonal parity * C * diagonal (fun k => f (e k))) * Cᵀ := by
          noncomm_ring
      _ = C * diagonal (fun k => f (-e k)) * Cᵀ * diagonal parity * (C * Cᵀ) := by
          rw [hF]; noncomm_ring
      _ = _ := by rw [hc, mul_one]
  have h' := congrFun (congrFun h r) s
  rw [Matrix.diagonal_mul, Matrix.mul_diagonal, ent, ent] at h'
  have hp : parity s * parity s = 1 := by rcases s with s | s <;> simp [parity]
  linear_combination (-parity s) * h' - (∑ k, C r k * C s k * f (-e k)) * hp
```

With \(S=\mathrm{diag}(p)\), \(SH=-HS\). Hence \(U=C^TSC\) satisfies \((e_i+e_j)U_{ij}=0\), so \(Uf(e)=f(-e)U\). Returning to sites gives
\[\sum_k C_{rk}C_{sk}f(-e_k)=p_rp_s\sum_k C_{rk}C_{sk}f(e_k).\]

```lean
/-- For positive levels the quadratic form with kernel `1 / (e_a + e_b)` is nonnegative. -/
theorem kernel_nonneg {ι : Type*} (T : Finset ι) (x e : ι → ℝ) (he : ∀ a ∈ T, 0 < e a) :
    0 ≤ ∑ a ∈ T, ∑ b ∈ T, x a * x b / (e a + e b) := by
  -- damp each term; the derivative is minus a square
  let F : ℝ → ℝ := fun t =>
    ∑ a ∈ T, ∑ b ∈ T, x a * x b / (e a + e b) * Real.exp (-(e a + e b) * t)
  have hd : ∀ t, HasDerivAt F
      (∑ a ∈ T, ∑ b ∈ T, -(x a * Real.exp (-e a * t) * (x b * Real.exp (-e b * t)))) t := by
    intro t
    refine HasDerivAt.fun_sum fun a ha => HasDerivAt.fun_sum fun b hb => ?_
    have hq : x a * x b / (e a + e b) * (e a + e b) = x a * x b :=
      div_mul_cancel₀ _ (add_pos (he a ha) (he b hb)).ne'
    have hE : Real.exp (-(e a + e b) * t) = Real.exp (-e a * t) * Real.exp (-e b * t) := by
      rw [← Real.exp_add]; congr 1; ring
    refine ((((hasDerivAt_id' t).const_mul (-(e a + e b))).exp).const_mul
      (x a * x b / (e a + e b))).congr_deriv ?_
    rw [hE]
    linear_combination (-(Real.exp (-e a * t) * Real.exp (-e b * t))) * hq
  have hanti : Antitone F := by
    refine antitone_of_deriv_nonpos (fun t => (hd t).differentiableAt) fun t => ?_
    rw [(hd t).deriv]
    simp only [Finset.sum_neg_distrib]
    rw [← Finset.sum_mul_sum]
    exact neg_nonpos.mpr (mul_self_nonneg _)
  have hlim : Tendsto F atTop (𝓝 (∑ a ∈ T, ∑ b ∈ T, x a * x b / (e a + e b) * 0)) := by
    refine tendsto_finsetSum T fun a ha => tendsto_finsetSum T fun b hb => ?_
    have hn : -(e a + e b) < 0 := neg_lt_zero.mpr (add_pos (he a ha) (he b hb))
    exact (Real.tendsto_exp_atBot.comp (tendsto_id.const_mul_atTop_of_neg hn)).const_mul _
  have h := hanti.le_of_tendsto hlim 0
  simpa [F] using h
```

Let
\[F(t)=\sum_{a,b}\frac{x_ax_b}{e_a+e_b}e^{-(e_a+e_b)t}.\]
Then \(F'=-(\sum_a x_ae^{-e_at})^2\le0\) and \(F\to0\), so \(F(0)\ge0\).

```lean
/-- For an eigenbasis of `hueckel B`, the response sum times the two sublattice signs is
nonpositive. -/
theorem parity_mul_responseSum {B : Matrix m n ℝ} {C : Matrix (m ⊕ n) (m ⊕ n) ℝ}
    {e : m ⊕ n → ℝ} (hC : IsEigenbasis (hueckel B) C e) (r s : m ⊕ n) :
    parity r * parity s * responseSum C e r s ≤ 0 := by
  have key : responseSum C e r s = -(parity r * parity s) * ∑ a with 0 < e a,
      ∑ b with 0 < e b, (C r a * C s a) * (C r b * C s b) / (e a + e b) := by
    unfold responseSum
    rw [Finset.sum_comm, Finset.mul_sum]
    refine Finset.sum_congr rfl fun a _ => ?_
    -- pairing replaces the negative levels by positive ones
    have h := pairing hC (fun x => if 0 < x then (e a + x)⁻¹ else 0) r s
    beta_reduce at h
    have h1 : ∑ i with e i < 0, C r i * C s i * C r a * C s a / (e i - e a) =
        -(C r a * C s a) *
          ∑ k, C r k * C s k * (if 0 < -e k then (e a + -e k)⁻¹ else 0) := by
      rw [Finset.sum_filter, Finset.mul_sum]
      refine Finset.sum_congr rfl fun k _ => ?_
      by_cases hk : e k < 0
      · rw [if_pos hk, if_pos (by linarith), show e k - e a = -(e a + -e k) by ring,
          div_neg, div_eq_mul_inv]
        ring
      · rw [if_neg hk, if_neg (by linarith)]
        ring
    have h2 : ∑ b with 0 < e b, (C r a * C s a) * (C r b * C s b) / (e a + e b) =
        (C r a * C s a) * ∑ k, C r k * C s k * (if 0 < e k then (e a + e k)⁻¹ else 0) := by
      rw [Finset.sum_filter, Finset.mul_sum]
      refine Finset.sum_congr rfl fun k _ => ?_
      split_ifs
      · rw [div_eq_mul_inv]; ring
      · ring
    rw [h1, h2]
    linear_combination (-(C r a * C s a)) * h
  have hpos := kernel_nonneg (Finset.univ.filter fun a => 0 < e a)
    (fun a => C r a * C s a) e (fun a ha => (Finset.mem_filter.mp ha).2)
  rw [key]
  nlinarith [mul_nonneg (mul_self_nonneg (parity r * parity s)) hpos]
```

For each positive \(e_a\), apply pairing to \(f(x)=1/(e_a+x)\) for \(x>0\), zero otherwise. With \(x_a=C_{ra}C_{sa}\),
\[R_{rs}=-p_rp_s\sum_{e_a,e_b>0}\frac{x_ax_b}{e_a+e_b}.\]
Thus \(p_rp_sR_{rs}\le0\).

```lean
/-- For an eigenbasis of `hueckel B`, the response sum is nonpositive for two sites on the same
sublattice and nonnegative for sites on different sublattices. -/
theorem alternating_signs {B : Matrix m n ℝ} {C : Matrix (m ⊕ n) (m ⊕ n) ℝ}
    {e : m ⊕ n → ℝ} (hC : IsEigenbasis (hueckel B) C e) :
    (∀ r s : m, responseSum C e (.inl r) (.inl s) ≤ 0) ∧
    (∀ r s : n, responseSum C e (.inr r) (.inr s) ≤ 0) ∧
    (∀ (r : m) (s : n), 0 ≤ responseSum C e (.inl r) (.inr s)) ∧
    (∀ (r : n) (s : m), 0 ≤ responseSum C e (.inr r) (.inl s)) := by
  refine ⟨fun r s => ?_, fun r s => ?_, fun r s => ?_, fun r s => ?_⟩
  · simpa [parity] using parity_mul_responseSum hC (.inl r) (.inl s)
  · simpa [parity] using parity_mul_responseSum hC (.inr r) (.inr s)
  · simpa [parity] using parity_mul_responseSum hC (.inl r) (.inr s)
  · simpa [parity] using parity_mul_responseSum hC (.inr r) (.inl s)
```

`inl` and `inr` select sublattices; `simpa` inserts their signs. A non-square `B` is allowed too, but it forces zero levels, and the link to populations proved below assumes that there are none.

```lean
/-- If the coupling matrix `B` is invertible, no level is zero. -/
theorem level_ne_zero {B : Matrix n n ℝ} (hB : IsUnit B.det)
    {C : Matrix (n ⊕ n) (n ⊕ n) ℝ} {e : n ⊕ n → ℝ}
    (hC : IsEigenbasis (hueckel B) C e) (k : n ⊕ n) : e k ≠ 0 := by
  intro hk
  have hK : fromBlocks 0 (B⁻¹)ᵀ B⁻¹ 0 * hueckel B = 1 := by
    rw [hueckel, fromBlocks_multiply, ← Matrix.transpose_mul, Matrix.mul_nonsing_inv _ hB,
      Matrix.nonsing_inv_mul _ hB]
    simp
  have h : C = fromBlocks 0 (B⁻¹)ᵀ B⁻¹ 0 * C * diagonal e := by
    rw [mul_assoc, ← hC.eigen, ← mul_assoc, hK, one_mul]
  have hz : ∀ r, C r k = 0 := fun r => by
    rw [h, Matrix.mul_diagonal, hk, mul_zero]
  have h1 := congrFun (congrFun hC.orth k) k
  simp [Matrix.mul_apply, hz] at h1
```

If \(e_k=0\), then \(Hc_k=0\). Invertible `B` makes \(H\) invertible, forcing \(c_k=0\), contrary to normalisation.

```lean
/-- The product rule at `t = 0` for the entries of a product of two matrix paths. -/
theorem hasDerivAt_mul_entry {ι : Type*} [Fintype ι] {A B : ℝ → Matrix ι ι ℝ}
    {A' B' : Matrix ι ι ℝ}
    (hA : ∀ i j, HasDerivAt (fun t => A t i j) (A' i j) 0)
    (hB : ∀ i j, HasDerivAt (fun t => B t i j) (B' i j) 0) (i j : ι) :
    HasDerivAt (fun t => (A t * B t) i j) ((A' * B 0 + A 0 * B') i j) 0 := by
  simp only [Matrix.mul_apply, Matrix.add_apply, ← Finset.sum_add_distrib]
  exact HasDerivAt.fun_sum fun k _ => (hA i k).fun_mul (hB k j)
```

This is the entrywise product rule.

```lean
/-- If no level is zero, then along a density path for a shift `t` of the energy of site `s` the
population `2 P_rr` of site `r` has derivative four times the response sum at `t = 0`. -/
theorem charge_response {H C : Matrix σ σ ℝ} {e : σ → ℝ} {s : σ} {P : ℝ → Matrix σ σ ℝ}
    (hC : IsEigenbasis H C e) (he : ∀ k, e k ≠ 0) (hP : IsDensityPath H C e s P) (r : σ) :
    HasDerivAt (fun t => 2 * P t r r) (4 * responseSum C e r s) 0 := by
  obtain ⟨D, hD⟩ : ∃ D : Matrix σ σ ℝ, ∀ i j, HasDerivAt (fun t => P t i j) (D i j) 0 :=
    ⟨fun i j => deriv (fun t => P t i j) 0, fun i j => (hP.diff i j).hasDerivAt⟩
  obtain ⟨V, hV⟩ : ∃ V : Matrix σ σ ℝ, V = diagonal (Pi.single s 1) := ⟨_, rfl⟩
  have hcomm := hP.comm
  rw [← hV] at hcomm
  have hH : ∀ i j, HasDerivAt (fun t : ℝ => (H + t • V) i j) (V i j) 0 := fun i j =>
    (((hasDerivAt_id' (0 : ℝ)).mul_const (V i j)).const_add (H i j)).congr_deriv (one_mul _)
  -- differentiate idempotency and stationarity
  have h1 : D * P 0 + P 0 * D = D := by
    ext i j
    have h := hasDerivAt_mul_entry hD hD i j
    simp only [hP.idem] at h
    exact h.unique (hD i j)
  have h2 : D * H + P 0 * V = V * P 0 + H * D := by
    ext i j
    have h := hasDerivAt_mul_entry (B := fun t => H + t • V) hD hH i j
    have h' := hasDerivAt_mul_entry (A := fun t => H + t • V) hH hD i j
    simp only [hcomm] at h
    have h3 := h.unique h'
    simp only [zero_smul, add_zero] at h3
    exact h3
  -- pass to the eigenbasis
  obtain ⟨q, hq⟩ : ∃ q : σ → ℝ, q = fun k => if e k < 0 then 1 else 0 := ⟨_, rfl⟩
  have hocc := hP.occ
  rw [← hq] at hocc
  rw [hocc] at h1 h2
  obtain ⟨X, hX⟩ : ∃ X, X = Cᵀ * D * C := ⟨_, rfl⟩
  have x1 : X * diagonal q + diagonal q * X = X := by
    calc _ = Cᵀ * D * C * diagonal q * (Cᵀ * C) + (Cᵀ * C) * diagonal q * (Cᵀ * D * C) := by
          rw [hC.orth, mul_one, one_mul, hX]
      _ = Cᵀ * (D * (C * diagonal q * Cᵀ) + C * diagonal q * Cᵀ * D) * C := by noncomm_ring
      _ = X := by rw [h1, hX]
  have x2 : X * diagonal e + diagonal q * (Cᵀ * V * C) =
      Cᵀ * V * C * diagonal q + diagonal e * X := by
    calc _ = Cᵀ * D * (C * diagonal e) + (Cᵀ * C) * diagonal q * (Cᵀ * V * C) := by
          rw [hC.orth, one_mul, hX]; noncomm_ring
      _ = Cᵀ * (D * H + C * diagonal q * Cᵀ * V) * C := by rw [← hC.eigen]; noncomm_ring
      _ = Cᵀ * V * C * diagonal q * (Cᵀ * C) + (Cᵀ * H) * D * C := by
          rw [h2]; noncomm_ring
      _ = _ := by rw [hC.orth, mul_one, hC.left, hX]; noncomm_ring
  have hW : ∀ i j, (Cᵀ * V * C) i j = C s i * C s j := by
    intro i j
    rw [hV, Matrix.mul_apply]
    simp [Matrix.mul_diagonal, Pi.single_apply]
  let G : σ → σ → ℝ := fun i j => if e i < 0 then
    (if 0 < e j then C r i * C s i * C r j * C s j / (e i - e j) else 0) else 0
  have hG : responseSum C e r s = ∑ i, ∑ j, G i j := by
    unfold responseSum
    rw [Finset.sum_filter]
    refine Finset.sum_congr rfl fun i _ => ?_
    by_cases hi : e i < 0
    · simp only [G, if_pos hi, Finset.sum_filter]
    · simp only [G, if_neg hi, Finset.sum_const_zero]
  -- only pairs of one negative and one positive level contribute
  have hterm : ∀ i j, C r i * X i j * C r j = G i j + G j i := by
    intro i j
    have k1 := congrFun (congrFun x1 i) j
    have k2 := congrFun (congrFun x2 i) j
    simp only [Matrix.add_apply, Matrix.mul_diagonal, Matrix.diagonal_mul, hW, hq] at k1 k2
    have si : e i < 0 ∨ 0 < e i := lt_or_gt_of_ne (he i)
    have sj : e j < 0 ∨ 0 < e j := lt_or_gt_of_ne (he j)
    rcases si with hi | hi <;> rcases sj with hj | hj
    · rw [if_pos hi, if_pos hj] at k1
      have h0 : X i j = 0 := by linarith
      simp only [G, if_pos hi, if_pos hj, if_neg (not_lt_of_ge hi.le),
        if_neg (not_lt_of_ge hj.le), h0]
      ring
    · rw [if_pos hi, if_neg (not_lt_of_ge hj.le)] at k2
      simp only [G, if_pos hi, if_pos hj, if_neg (not_lt_of_ge hj.le)]
      rw [add_zero, eq_div_iff (by linarith : e i - e j < 0).ne]
      linear_combination (-(C r i * C r j)) * k2
    · rw [if_neg (not_lt_of_ge hi.le), if_pos hj] at k2
      simp only [G, if_pos hi, if_pos hj, if_neg (not_lt_of_ge hi.le)]
      rw [zero_add, eq_div_iff (by linarith : e j - e i < 0).ne]
      linear_combination (C r i * C r j) * k2
    · rw [if_neg (not_lt_of_ge hi.le), if_neg (not_lt_of_ge hj.le)] at k1
      have h0 : X i j = 0 := by linarith
      simp only [G, if_neg (not_lt_of_ge hi.le), if_neg (not_lt_of_ge hj.le), h0]
      ring
  have hDX : D = C * X * Cᵀ := by
    have hc : C * Cᵀ = 1 := mul_eq_one_comm.mp hC.orth
    calc D = (C * Cᵀ) * D * (C * Cᵀ) := by rw [hc, one_mul, mul_one]
      _ = _ := by rw [hX]; noncomm_ring
  have hr : D r r = 2 * responseSum C e r s := by
    rw [hDX]
    simp only [Matrix.mul_apply, Matrix.transpose_apply, Finset.sum_mul, hterm,
      Finset.sum_add_distrib]
    rw [Finset.sum_comm, ← hG]
    ring
  exact ((hD r r).const_mul 2).congr_deriv (by rw [hr]; ring)
```

Put \(D=P'(0)\), \(P_0=P(0)\). Differentiation gives
\[DP_0+P_0D=D,\qquad DH+P_0V=VP_0+HD.\]
For \(X=C^TDC\), the first equation removes occupied–occupied and empty–empty entries. The second gives, for occupied \(i\) and empty \(j\),
\[X_{ij}=X_{ji}=\frac{C_{si}C_{sj}}{e_i-e_j}.\]
Both orderings contribute, so \(D_{rr}=2R_{rs}\); with two spins, the population derivative is \(4R_{rs}\). Lean's `hterm` performs this case split.

```lean
/-- For invertible `B` and a density path that starts with the negative levels filled, raising the
energy of site `s` changes the population of site `r` at first order by a nonpositive amount on the
same sublattice, a nonnegative one on the other. -/
theorem heteroatom_alternation {B : Matrix n n ℝ} (hB : IsUnit B.det)
    {C : Matrix (n ⊕ n) (n ⊕ n) ℝ} {e : n ⊕ n → ℝ} {s : n ⊕ n}
    {P : ℝ → Matrix (n ⊕ n) (n ⊕ n) ℝ} (hC : IsEigenbasis (hueckel B) C e)
    (hP : IsDensityPath (hueckel B) C e s P) (r : n ⊕ n) :
    ∃ q' : ℝ, HasDerivAt (fun t => 2 * P t r r) q' 0 ∧ parity r * parity s * q' ≤ 0 :=
  ⟨_, charge_response hC (level_ne_zero hB hC) hP r, by
    linarith [parity_mul_responseSum hC r s]⟩
```

Raising the energy at \(s\) therefore cannot increase same-sublattice populations or decrease opposite-sublattice ones at first order. Lowering it reverses these signs.

```lean
/-- The matrix with rows `(a, b)` and `(c, d)` on two sites, one in each sublattice. -/
def twoSite (a b c d : ℝ) : Matrix (Unit ⊕ Unit) (Unit ⊕ Unit) ℝ :=
  fromBlocks (Matrix.of fun _ _ => a) (Matrix.of fun _ _ => b)
    (Matrix.of fun _ _ => c) (Matrix.of fun _ _ => d)
```

This abbreviates a two-site matrix.

```lean
/-- Two sites with coupling `-1` have an explicit eigenbasis and an explicit density path for a
shift of the first site energy. -/
theorem heteroatom_alternation_witness :
    IsEigenbasis (hueckel (Matrix.of fun _ _ : Unit => (-1 : ℝ)))
      (twoSite (√2)⁻¹ (√2)⁻¹ (√2)⁻¹ (-(√2)⁻¹)) (Sum.elim (fun _ => -1) (fun _ => 1)) ∧
    IsDensityPath (hueckel (Matrix.of fun _ _ : Unit => (-1 : ℝ)))
      (twoSite (√2)⁻¹ (√2)⁻¹ (√2)⁻¹ (-(√2)⁻¹)) (Sum.elim (fun _ => -1) (fun _ => 1))
      (.inl ()) (fun t => twoSite ((1 - t * (√(t ^ 2 + 4))⁻¹) / 2) (√(t ^ 2 + 4))⁻¹
        (√(t ^ 2 + 4))⁻¹ ((1 + t * (√(t ^ 2 + 4))⁻¹) / 2)) := by
  have mul : ∀ a b c d a' b' c' d' : ℝ, twoSite a b c d * twoSite a' b' c' d' =
      twoSite (a * a' + b * c') (a * b' + b * d') (c * a' + d * c') (c * b' + d * d') := by
    intros
    ext (_ | _) (_ | _) <;> simp [twoSite, Matrix.mul_apply]
  have tr : ∀ a b c d : ℝ, (twoSite a b c d)ᵀ = twoSite a c b d := by
    intros
    ext (_ | _) (_ | _) <;> simp [twoSite]
  have one : (1 : Matrix (Unit ⊕ Unit) (Unit ⊕ Unit) ℝ) = twoSite 1 0 0 1 := by
    ext (_ | _) (_ | _) <;> simp [twoSite]
  have ham : ∀ t : ℝ, hueckel (Matrix.of fun _ _ : Unit => (-1 : ℝ)) +
      t • diagonal (Pi.single (Sum.inl ()) 1) = twoSite t (-1) (-1) 0 := by
    intro t
    ext (_ | _) (_ | _) <;> simp [twoSite, hueckel]
  have ham0 : hueckel (Matrix.of fun _ _ : Unit => (-1 : ℝ)) = twoSite 0 (-1) (-1) 0 := by
    simpa using ham 0
  have lev : diagonal (Sum.elim (fun _ : Unit => (-1 : ℝ)) (fun _ : Unit => 1)) =
      twoSite (-1) 0 0 1 := by
    ext (_ | _) (_ | _) <;> simp [twoSite]
  have hc : (√2)⁻¹ * (√2)⁻¹ = (1 / 2 : ℝ) := by
    rw [← mul_inv, Real.mul_self_sqrt (by norm_num)]; norm_num
  refine ⟨⟨?_, ?_⟩, ⟨fun t => ?_, fun t => ?_, ?_, ?_⟩⟩
  · rw [tr, mul, one]
    congr 1
    · linear_combination 2 * hc
    · ring
    · ring
    · linear_combination 2 * hc
  · rw [ham0, lev, mul, mul]
    congr 1 <;> ring
  · have hg : (√(t ^ 2 + 4))⁻¹ * (√(t ^ 2 + 4))⁻¹ * (t ^ 2 + 4) = 1 := by
      rw [← mul_inv, Real.mul_self_sqrt (by positivity)]
      exact inv_mul_cancel₀ (by positivity)
    rw [mul]
    congr 1
    · linear_combination hg / 4
    · ring
    · ring
    · linear_combination hg / 4
  · rw [ham]
    rw [mul, mul]
    congr 1 <;> ring
  · have h4 : (√((0 : ℝ) ^ 2 + 4))⁻¹ = 1 / 2 := by
      rw [show (0 : ℝ) ^ 2 + 4 = 2 ^ 2 by norm_num, Real.sqrt_sq (by norm_num)]; norm_num
    have ho : diagonal (fun k : Unit ⊕ Unit =>
        if Sum.elim (fun _ : Unit => (-1 : ℝ)) (fun _ : Unit => 1) k < 0 then (1 : ℝ) else 0) =
        twoSite 1 0 0 0 := by
      have hneg : (-1 : ℝ) < 0 := by norm_num
      have hpos : ¬ (1 : ℝ) < 0 := by norm_num
      ext (_ | _) (_ | _) <;> simp [twoSite, hneg, hpos]
    beta_reduce
    rw [ho, tr, mul, mul, h4]
    congr 1 <;> linear_combination -hc
  · have h0 : DifferentiableAt ℝ (fun t : ℝ => t ^ 2 + 4) 0 := by fun_prop
    have hg : DifferentiableAt ℝ (fun t : ℝ => (√(t ^ 2 + 4))⁻¹) 0 :=
      (h0.sqrt (by norm_num)).inv (by norm_num)
    have ht : DifferentiableAt ℝ (fun t : ℝ => t * (√(t ^ 2 + 4))⁻¹) 0 :=
      differentiableAt_id.mul hg
    rintro (_ | _) (_ | _)
    · exact ((differentiableAt_const (1 : ℝ)).sub ht).div_const 2
    · exact hg
    · exact hg
    · exact ((differentiableAt_const (1 : ℝ)).add ht).div_const 2

end AlternantChargeResponse
```

Direct multiplication verifies the matrix identities in this example; differentiability follows because \(t^2+4\) is positive at \(t=0\). The shifted site's population is \(1-t/\sqrt{t^2+4}\), with initial slope \(-1/2\).

```lean
#print axioms AlternantChargeResponse.alternating_signs
#print axioms AlternantChargeResponse.charge_response
#print axioms AlternantChargeResponse.heteroatom_alternation
```

```
'AlternantChargeResponse.alternating_signs' depends on axioms: [propext, Classical.choice, Quot.sound]
'AlternantChargeResponse.charge_response' depends on axioms: [propext, Classical.choice, Quot.sound]
'AlternantChargeResponse.heteroatom_alternation' depends on axioms: [propext, Classical.choice, Quot.sound]
```
